# Cutoff back-projection at the phase-space origin: a noise bound and the exact vacuum bias

In homodyne detection each shot returns one value x of a field quadrature, and repeated shots at many local-oscillator phases sample the quadrature densities of the state. Suppose we want the Wigner function at the phase-space origin from these values. Inverting the Radon transform weights the wave number k by k itself, so a single reading x would contribute the integral of k cos(kx) over all k > 0, which does not converge. A cutoff c ≥ 0 cures this and leaves the estimator

K_c(x) = (1/2π) ∫₀ᶜ k cos(kx) dk.

How large can one reading's contribution be, and how far is the average from the true value? The first question has an answer that holds for every reading, whatever the state:

|K_c(x)| ≤ c²/(4π), with equality at x = 0.

For the vacuum, with ħ = 1 and quadrature density e^(−x²)/√π, the second has an exact answer:

mean of K_c = (1 − e^(−c²/4))/π, while W(0,0) = 1/π.

In homodyne tomography this displays the trade-off in choosing c, for the ideal vacuum at the origin: raising c shrinks the bias as e^(−c²/4), while the guaranteed limit on the noise loosens as c².

## The kernel, its bound and its vacuum mean by hand

**Closed form.** For x ≠ 0, differentiate with respect to k:

d/dk [k sin(kx)/x + cos(kx)/x²] = sin(kx)/x + k cos(kx) − sin(kx)/x = k cos(kx).

Taking the bracket between k = 0 and k = c gives

K_c(x) = [c sin(cx)/x + (cos(cx) − 1)/x²]/(2π).

At x = 0 the integrand is just k, so K_c(0) = (1/2π)(c²/2) = c²/(4π).

**Noise.** Since |cos| ≤ 1 and k ≥ 0 on the range of integration,

|K_c(x)| ≤ (1/2π) ∫₀ᶜ k dk = c²/(4π).

Let ρ be a probability density. Squaring the bound and averaging gives

∫ K_c(x)² ρ(x) dx ≤ (c²/(4π))² ∫ ρ(x) dx = (c²/(4π))².

The variance of K_c(x) in a single shot is no larger than this second moment. The bound is a guarantee, not an estimate: for the vacuum at large c the second moment grows only as c³, not c⁴, because K_c is of order c² only within a distance of about 1/c from x = 0.

**Mean.** For integrable ρ, the function ρ(x) k cos(kx) is dominated by |ρ(x)| k, which is integrable over all x and 0 < k ≤ c. Fubini's theorem therefore allows the exchange

∫ K_c(x) ρ(x) dx = (1/2π) ∫₀ᶜ k [∫ cos(kx) ρ(x) dx] dk.

**Vacuum.** Completing the square,

−x² + ikx = −(x − ik/2)² − k²/4,

and shifting the contour of the Gaussian integral gives

∫ e^(−x² + ikx) dx = √π e^(−k²/4).

The real part, divided by √π, is the cosine transform of the vacuum density, e^(−k²/4). Because −2e^(−k²/4) has derivative k e^(−k²/4),

mean of K_c = (1/2π) ∫₀ᶜ k e^(−k²/4) dk = (1/2π) · 2(1 − e^(−c²/4)) = (1 − e^(−c²/4))/π.

**Target.** With ħ = 1, a real wavefunction ψ has W(0,0) = (1/π) ∫ ψ(−y)ψ(y) dy. For ψ(x) = e^(−x²/2)/π^(1/4) the integrand is e^(−y²)/√π, whose integral is 1, so W(0,0) = 1/π. Subtracting,

bias = (1 − e^(−c²/4))/π − 1/π = −e^(−c²/4)/π.

For the vacuum, the cutoff estimator is too low on average at every finite c.

## The estimator and the vacuum as Lean definitions

The development uses real numbers and Mathlib's integrals throughout.

```lean
import Mathlib

open MeasureTheory Real Set

namespace BackProjection

noncomputable section
```

The kernel is defined by its wave-number integral, so the closed form is something to prove. In `kernel c x`, the first argument is the cutoff and the second the measured quadrature value.

```lean
/-- The back-projection kernel with cutoff `c`: the integral of `k cos (k x)` over
wave numbers from `0` to `c`, divided by `2π`. -/
def kernel (c x : ℝ) : ℝ := 1 / (2 * π) * ∫ k in (0 : ℝ)..c, k * cos (k * x)
```

The next two definitions fix the units: ħ = 1 and a vacuum quadrature variance of 1/2. The nested root `√(√π)` is π^(1/4).

```lean
/-- The vacuum wavefunction in the quadrature `x`. -/
def vacuumWave (x : ℝ) : ℝ := exp (-x ^ 2 / 2) / √(√π)

/-- The vacuum quadrature density. -/
def vacuumDensity (x : ℝ) : ℝ := exp (-x ^ 2) / √π
```

The target has its own definition, which makes no reference to the estimator. It covers real wavefunctions at the origin only; a complex ψ would need a conjugate, a nonzero position x would shift the arguments to x − y and x + y, and a nonzero momentum would bring in a phase factor.

```lean
/-- The Wigner function at the phase-space origin, for a real wavefunction `ψ`. -/
def wignerOrigin (ψ : ℝ → ℝ) : ℝ := 1 / π * ∫ y, ψ (-y) * ψ y
```

There is no variable for the local-oscillator phase. The vacuum has the same density at every phase, so one density suffices; for a general state, ρ in the theorems below should be read as the phase-averaged density. Detector loss and finite sample size are not modelled.

## Shape and size of the kernel

The first theorem states the closed form for any real cutoff and any nonzero x. Its proof has the same two steps as the derivation above: `hd` checks the antiderivative, and the fundamental theorem of calculus evaluates it at the endpoints.

```lean
/-- Away from `x = 0` the kernel has an elementary closed form. -/
theorem kernel_closed_form (c : ℝ) {x : ℝ} (hx : x ≠ 0) :
    kernel c x = (c * sin (c * x) / x + (cos (c * x) - 1) / x ^ 2) / (2 * π) := by
  -- an antiderivative in the wave number
  have hd : ∀ k ∈ uIcc 0 c, HasDerivAt
      (fun k : ℝ => k * sin (k * x) / x + cos (k * x) / x ^ 2) (k * cos (k * x)) k := by
    intro k _
    have h1 : HasDerivAt (fun k : ℝ => k * x) x k := hasDerivAt_mul_const x
    have h := (((hasDerivAt_id' k).fun_mul h1.sin).div_const x).fun_add
      (h1.cos.div_const (x ^ 2))
    refine h.congr_deriv ?_
    field_simp
    ring
  have hi : IntervalIntegrable (fun k : ℝ => k * cos (k * x)) volume 0 c :=
    (by fun_prop : Continuous fun k : ℝ => k * cos (k * x)).intervalIntegrable 0 c
  rw [kernel, intervalIntegral.integral_eq_sub_of_hasDerivAt hd hi]
  simp only [zero_mul, sin_zero, cos_zero, zero_div]
  ring
```

The value at x = 0 comes directly from the definition.

```lean
/-- At `x = 0` the kernel equals `c² / (4π)`. -/
theorem kernel_zero (c : ℝ) : kernel c 0 = c ^ 2 / (4 * π) := by
  simp only [kernel, mul_zero, cos_zero, mul_one, integral_id]
  ring
```

The uniform bound compares two integrals. The absolute value moves inside the first, and then `integral_mono_on` uses |k cos(kx)| ≤ k pointwise. Both steps use `0 ≤ c`: it puts the endpoints in order, and it makes k nonnegative on the interval. Together with `kernel_zero`, the theorem shows that c²/(4π) is the maximum of |K_c|.

```lean
/-- For a nonnegative cutoff the kernel never exceeds `c² / (4π)` in absolute value. -/
theorem abs_kernel_le {c : ℝ} (hc : 0 ≤ c) (x : ℝ) : |kernel c x| ≤ c ^ 2 / (4 * π) := by
  have h1 : |∫ k in (0 : ℝ)..c, k * cos (k * x)| ≤ ∫ k in (0 : ℝ)..c, k := by
    refine (intervalIntegral.abs_integral_le_integral_abs hc).trans ?_
    refine intervalIntegral.integral_mono_on hc
      ((by fun_prop : Continuous fun k : ℝ => |k * cos (k * x)|).intervalIntegrable 0 c)
      (continuous_id.intervalIntegrable 0 c) ?_
    intro k hk
    rw [abs_mul, abs_of_nonneg hk.1]
    exact mul_le_of_le_one_right hk.1 (abs_cos_le_one _)
  rw [integral_id] at h1
  have hp : 0 < 1 / (2 * π) := by positivity
  rw [kernel, abs_mul, abs_of_pos hp]
  calc _ ≤ 1 / (2 * π) * ((c ^ 2 - 0 ^ 2) / 2) := mul_le_mul_of_nonneg_left h1 hp.le
    _ = c ^ 2 / (4 * π) := by ring
```

## Single-shot noise for any probability density

Here `h0` and `h1` say that ρ is a probability density: nonnegative, with total integral 1. Integrability needs no separate hypothesis, because Lean assigns the value 0 to the integral of a non-integrable function, which would contradict `h1`. The calculation then bounds the integrand pointwise and takes out the constant.

```lean
/-- Single-shot noise: for every quadrature probability density and nonnegative cutoff, the
second moment of the estimator is at most `(c² / (4π))²`. -/
theorem second_moment_le {c : ℝ} (hc : 0 ≤ c) {ρ : ℝ → ℝ} (h0 : ∀ x, 0 ≤ ρ x)
    (h1 : ∫ x, ρ x = 1) :
    ∫ x, kernel c x ^ 2 * ρ x ≤ (c ^ 2 / (4 * π)) ^ 2 := by
  have hρ : Integrable ρ := by
    by_contra h
    rw [integral_undef h] at h1
    exact zero_ne_one h1
  calc ∫ x, kernel c x ^ 2 * ρ x ≤ ∫ x, (c ^ 2 / (4 * π)) ^ 2 * ρ x := by
        refine integral_mono_of_nonneg
          (Filter.Eventually.of_forall fun x => mul_nonneg (sq_nonneg _) (h0 x))
          (hρ.const_mul _) (Filter.Eventually.of_forall fun x => ?_)
        refine mul_le_mul_of_nonneg_right ?_ (h0 x)
        rw [← sq_abs (kernel c x)]
        exact pow_le_pow_left₀ (abs_nonneg _) (abs_kernel_le hc x) 2
    _ = (c ^ 2 / (4 * π)) ^ 2 := by rw [integral_const_mul, h1, mul_one]
```

Nonnegativity is essential. Take c > 0 and write B = c²/(4π). Let ρ be twice the uniform density on a very narrow interval around 0, minus the uniform density on a unit interval very far away. Its integral is still 2 − 1 = 1. Near 0 the kernel is close to B, and far away the closed form makes it close to 0, so the "second moment" is close to 2B² and exceeds the bound B². A signed function of this kind is not the density of any measurement.

## Exchanging the quadrature and wave-number integrals

The formula for the mean needs only that ρ is integrable; neither its sign nor its normalisation matters. It says that the mean of the estimator is 1/(2π) times the integral, over k from 0 to c, of k times the cosine transform of ρ.

The main work is `hint`, the integrability of the double integrand, obtained from the dominating function ρ(x) k. After that, `integral_integral_swap` is the Fubini step, and the remaining lines move constant factors in and out of the integrals.

```lean
/-- For an integrable density and nonnegative cutoff, the mean of the estimator is the
`k`-weighted integral of the density's cosine transform up to the cutoff, over `2π`. -/
theorem mean_eq {c : ℝ} (hc : 0 ≤ c) {ρ : ℝ → ℝ} (hρ : Integrable ρ) :
    ∫ x, kernel c x * ρ x =
      1 / (2 * π) * ∫ k in (0 : ℝ)..c, k * ∫ x, cos (k * x) * ρ x := by
  have hk : Integrable (fun k : ℝ => k) (volume.restrict (Ioc 0 c)) :=
    (continuous_id.intervalIntegrable 0 c).1
  -- the double integrand is dominated by `ρ x * k`
  have hint : Integrable (Function.uncurry fun x k : ℝ => ρ x * k * cos (k * x))
      (volume.prod (volume.restrict (Ioc 0 c))) := by
    refine (hρ.mul_prod hk).mono ?_ (Filter.Eventually.of_forall fun z => ?_)
    · exact (hρ.mul_prod hk).aestronglyMeasurable.mul
        (by fun_prop : Continuous fun z : ℝ × ℝ => cos (z.2 * z.1)).aestronglyMeasurable
    · show ‖ρ z.1 * z.2 * cos (z.2 * z.1)‖ ≤ ‖ρ z.1 * z.2‖
      rw [norm_mul (ρ z.1 * z.2)]
      exact mul_le_of_le_one_right (norm_nonneg _) (abs_cos_le_one _)
  calc ∫ x, kernel c x * ρ x
      = ∫ x, 1 / (2 * π) * ∫ k in Ioc 0 c, ρ x * k * cos (k * x) := by
        congr 1
        funext x
        rw [kernel, intervalIntegral.integral_of_le hc, mul_assoc, ← integral_mul_const]
        congr 1
        congr 1
        funext k
        ring
    _ = 1 / (2 * π) * ∫ x, ∫ k in Ioc 0 c, ρ x * k * cos (k * x) :=
        integral_const_mul _ _
    _ = _ := by
        -- exchange the quadrature and wave-number integrals
        rw [integral_integral_swap hint, intervalIntegral.integral_of_le hc]
        congr 1
        congr 1
        funext k
        rw [← integral_const_mul]
        congr 1
        funext x
        ring
```

## The vacuum's cosine transform

This theorem holds for every real k. Mathlib's `integral_cexp_quadratic` supplies the complex Gaussian integral, replacing the completed square and the contour shift. The statement `H` records its value, √π e^(−k²/4). That value is nonzero, which gives integrability by the same argument as for ρ above. The proof then takes real parts under the integral sign, identifies the real part of the integrand as e^(−x²) cos(kx), and divides by √π.

```lean
/-- The cosine transform of the vacuum quadrature density is `exp (-k² / 4)`. -/
theorem vacuum_cosine_transform (k : ℝ) :
    ∫ x, cos (k * x) * vacuumDensity x = exp (-k ^ 2 / 4) := by
  have hs : ((√π : ℝ) : ℂ) = (π : ℂ) ^ (1 / 2 : ℂ) := by
    rw [Real.sqrt_eq_rpow, Complex.ofReal_cpow pi_pos.le]
    norm_num
  have hb : (-1 : ℂ).re < 0 := by norm_num
  have e1 : (0 : ℂ) - (k * Complex.I) ^ 2 / (4 * (-1)) = ((-k ^ 2 / 4 : ℝ) : ℂ) := by
    push_cast
    rw [mul_pow, Complex.I_sq]
    ring
  have e2 : (π : ℂ) / -(-1) = π := by norm_num
  -- the complex Gaussian integral, whose real part is wanted
  have H : ∫ x : ℝ, Complex.exp (-1 * (x : ℂ) ^ 2 + k * Complex.I * x + 0) =
      ((√π * exp (-k ^ 2 / 4) : ℝ) : ℂ) := by
    rw [integral_cexp_quadratic hb (k * Complex.I) 0, e1, e2, Complex.ofReal_mul, hs,
      Complex.ofReal_exp]
  have hint : Integrable fun x : ℝ =>
      Complex.exp (-1 * (x : ℂ) ^ 2 + k * Complex.I * x + 0) := by
    by_contra h
    rw [integral_undef h] at H
    have hpos : 0 < √π * exp (-k ^ 2 / 4) := by positivity
    exact hpos.ne (Complex.ofReal_injective (by rw [← H, Complex.ofReal_zero]))
  have hexp : ∀ a b : ℝ, (Complex.exp (a + b * Complex.I)).re = exp a * cos b := by
    intro a b
    rw [Complex.exp_re]
    simp
  have hpt : ∀ x : ℝ, (Complex.exp (-1 * (x : ℂ) ^ 2 + k * Complex.I * x + 0)).re =
      exp (-x ^ 2) * cos (k * x) := by
    intro x
    rw [← hexp]
    congr 2
    push_cast
    ring
  have key := Complex.reCLM.integral_comp_comm hint
  simp only [Complex.reCLM_apply] at key
  rw [H, Complex.ofReal_re] at key
  simp_rw [hpt] at key
  calc ∫ x, cos (k * x) * vacuumDensity x
      = ∫ x, exp (-x ^ 2) * cos (k * x) / √π := by
        congr 1
        funext x
        rw [vacuumDensity]
        ring
    _ = exp (-k ^ 2 / 4) := by
        rw [integral_div, key]
        exact mul_div_cancel_left₀ _ (Real.sqrt_pos.mpr pi_pos).ne'
```

## Mean, target and bias

The vacuum mean combines the last two results. Once `mean_eq` and `vacuum_cosine_transform` have been applied, only the integral of k e^(−k²/4) is left, and `hd` provides its antiderivative −2e^(−k²/4). At c = 0 the formula gives 0, as it should for a kernel that vanishes identically.

```lean
/-- For a nonnegative cutoff, the mean of the estimator in the vacuum is
`(1 - exp (-c² / 4)) / π`. -/
theorem vacuum_mean {c : ℝ} (hc : 0 ≤ c) :
    ∫ x, kernel c x * vacuumDensity x = (1 - exp (-c ^ 2 / 4)) / π := by
  have hρ : Integrable vacuumDensity := by
    have h := (integrable_exp_neg_mul_sq one_pos).div_const (√π)
    show Integrable fun x : ℝ => exp (-x ^ 2) / √π
    simpa only [neg_mul, one_mul] using h
  have hd : ∀ k ∈ uIcc 0 c, HasDerivAt (fun k : ℝ => -2 * exp (-k ^ 2 / 4))
      (k * exp (-k ^ 2 / 4)) k := by
    intro k _
    have h := ((((hasDerivAt_pow 2 k).fun_neg).div_const 4).exp).const_mul (-2)
    refine h.congr_deriv ?_
    norm_num
    ring
  have hi : IntervalIntegrable (fun k : ℝ => k * exp (-k ^ 2 / 4)) volume 0 c :=
    (by fun_prop : Continuous fun k : ℝ => k * exp (-k ^ 2 / 4)).intervalIntegrable 0 c
  rw [mean_eq hc hρ]
  simp_rw [vacuum_cosine_transform]
  rw [intervalIntegral.integral_eq_sub_of_hasDerivAt hd hi]
  have h0 : exp (-(0 : ℝ) ^ 2 / 4) = 1 := by norm_num
  rw [h0]
  ring
```

For the target, `hpt` shows that the product ψ(−y)ψ(y) of vacuum wavefunctions is the vacuum density. It is written with an extra factor cos(0·y) = 1, so that the cosine transform at k = 0 supplies the normalisation integral.

```lean
/-- The vacuum Wigner function at the phase-space origin is `1 / π`. -/
theorem wignerOrigin_vacuum : wignerOrigin vacuumWave = 1 / π := by
  have hpt : ∀ y, vacuumWave (-y) * vacuumWave y = cos (0 * y) * vacuumDensity y := by
    intro y
    have he : -(-y) ^ 2 / 2 + -y ^ 2 / 2 = -y ^ 2 := by ring
    rw [vacuumWave, vacuumWave, vacuumDensity, div_mul_div_comm, ← Real.exp_add, he,
      Real.mul_self_sqrt (Real.sqrt_nonneg _), zero_mul, cos_zero, one_mul]
  rw [wignerOrigin]
  simp_rw [hpt]
  rw [vacuum_cosine_transform]
  norm_num
```

The final theorem subtracts the separately defined target from the mean. It is an equality for each cutoff c ≥ 0, not an asymptotic estimate. At c = 0 the bias is −1/π, the whole of the missing value.

```lean
/-- Bias: for a nonnegative cutoff, the vacuum mean of the estimator minus the vacuum Wigner
function at the origin is `-exp (-c² / 4) / π`. -/
theorem vacuum_bias {c : ℝ} (hc : 0 ≤ c) :
    (∫ x, kernel c x * vacuumDensity x) - wignerOrigin vacuumWave =
      -exp (-c ^ 2 / 4) / π := by
  rw [vacuum_mean hc, wignerOrigin_vacuum]
  ring

end

end BackProjection
```

```lean
#print axioms BackProjection.kernel_closed_form
#print axioms BackProjection.kernel_zero
#print axioms BackProjection.second_moment_le
#print axioms BackProjection.vacuum_bias
```

```
'BackProjection.kernel_closed_form' depends on axioms: [propext, Classical.choice, Quot.sound]
'BackProjection.kernel_zero' depends on axioms: [propext, Classical.choice, Quot.sound]
'BackProjection.second_moment_le' depends on axioms: [propext, Classical.choice, Quot.sound]
'BackProjection.vacuum_bias' depends on axioms: [propext, Classical.choice, Quot.sound]
```
